import Mathlib

/-!
# Wall resistance and methyl flux to a growing diamond film

Dilute methyl radicals diffuse steadily, at uniform temperature and without gas reactions, through a stationary carrier gas to a diamond film. The diffusion coefficient is D, and the density n_b is fixed at distance L from the film. In the theorems, sg is the sticking coefficient, vv the mean thermal speed of methyl, and r = L/D the diffusion resistance.

With n_w the continuum density extrapolated to the wall and J the net flux toward it, the arriving flux is modelled as n_w·vv/4 + J/2. The film removes the fraction sg of this, giving the corrected wall law J = [sg/(1 − sg/2)]·n_w·vv/4. The uncorrected law is J₀ = sg·n_w·vv/4. The wall resistance is n_w divided by the net flux; in series with diffusion, the flux is n_b/(r + wall resistance). For sg = 1 this gives J = n_b/(r + 2/vv) and J₀ = n_b/(r + 4/vv).
-/

open Real

namespace WallResistanceAndMethylFluxTo

/-- For positive sg and vv, the corrected wall resistance (1 − sg/2)·4/(sg·vv) equals the uncorrected resistance 4/(sg·vv) minus 2/vv, a term independent of the sticking coefficient. -/
theorem corrected_wall_resistance_eq_uncorrected_sub_two_div_speed (vv sg : ℝ) (hvv : 0 < vv) (hsg : 0 < sg) :
    (1 - sg / 2) * 4 / (sg * vv) = 4 / (sg * vv) - 2 / vv := by
  field_simp
  ring

/-- For positive r and vv, the ratio (r + 4/vv)/(r + 2/vv), which is J/J₀ at sticking coefficient 1 and fixed n_b, exceeds 1 by 1/(1 + r·vv/2). -/
theorem relative_flux_correction_at_full_sticking (r vv : ℝ) (hr : 0 < r) (hvv : 0 < vv) :
    (r + 4 / vv) / (r + 2 / vv) - 1 = 1 / (1 + r * vv / 2) := by
  field_simp
  ring

end WallResistanceAndMethylFluxTo
